import Mathlib

/-!
# Gaussian work and free-energy estimates for a strained crystal

A crystal at temperature T (b = 1/(k_BT)) is strained; w is the work done on it, df the free-energy change. The Crooks relation between reverse and forward work densities, P_R(−w) = exp(−b(w−df))·P_F(w), gives df = −Ψ(−b)/b, where Ψ(s) = ln⟨exp(s·w)⟩ generates the forward cumulants, the first four being k1, k2, k3, k4. Gaussian P_F has mean mu and standard deviation sg.

In a linear overdamped Langevin model, an internal coordinate with stiffness K and relaxation time ta lags behind the strain by y. At time t1, d⟨y⟩/dt1 = strain rate − ⟨y⟩/ta. A constant-rate ramp from zero to strain ε, of duration tt, dissipates Kε²g(u), where u = tt/ta and g(u) = (u−1+exp(−u))/u². At fixed strain, ya and yb are the lags before and after an interval Δt, in units of √(k_BT/K), and a = exp(−Δt/ta).
-/

open Real

namespace GaussianWorkAndFreeEnergyEstimates

/-- For s > 0, the exponent of the Gaussian work density plus s·w equals the exponent of a Gaussian with the same variance and mean mu + s·sg², plus the constant s·mu + s²·sg²/2. -/
theorem complete_square_in_tilted_gaussian_exponent (sg s w mu : ℝ) (hsg : 0 < sg) (hs : 0 < s) :
    (-(w - mu) ^ 2) / (2 * sg ^ 2) + s * w = (-(w - mu - s * sg ^ 2) ^ 2) / (2 * sg ^ 2) + s * mu + s ^ 2 * sg ^ 2 / 2 := by
  field_simp
  ring

/-- With Ψ replaced by its cumulant series truncated at fourth order, the free-energy expression −Ψ(−b)/b equals k1 − b·k2/2 + b²·k3/6 − b³·k4/24. -/
theorem free_energy_cumulant_series_to_fourth_order (b k1 k2 k3 k4 : ℝ) (hb : 0 < b) :
    (-(k1 * (-b) + k2 * (-b) ^ 2 / 2 + k3 * (-b) ^ 3 / 6 + k4 * (-b) ^ 4 / 24)) / b = k1 - b * k2 / 2 + b ^ 2 * k3 / 6 - b ^ 3 * k4 / 24 := by
  field_simp
  ring

/-- The exponent of the Gaussian forward work density plus the exponent −b(w − df) of the Crooks factor equals the exponent of a Gaussian with the same variance and mean mu − b·sg², plus the constant b(df − mu + b·sg²/2). -/
theorem complete_square_in_reverse_work_exponent (b sg w mu df : ℝ) (hb : 0 < b) (hsg : 0 < sg) :
    (-(w - mu) ^ 2) / (2 * sg ^ 2) - b * (w - df) = (-(w - mu + b * sg ^ 2) ^ 2) / (2 * sg ^ 2) + b * (df - mu + b * sg ^ 2 / 2) := by
  field_simp
  ring

/-- The mean lag per unit final strain for a constant-rate ramp, (ta/tt)(1 − exp(−t1/ta)), satisfies the relaxation equation: its derivative with respect to t1 equals 1/tt minus the function itself divided by ta. -/
theorem ramp_mean_lag_satisfies_relaxation_equation (t1 ta tt : ℝ) (ht1 : 0 < t1) (hta : 0 < ta) (htt : 0 < tt) :
    deriv (fun t1 ↦ ta / tt * (1 - exp ((-t1) / ta))) t1 = 1 / tt - ta / tt * (1 - exp ((-t1) / ta)) / ta := by
  have hder : HasDerivAt (fun t1 ↦ ta / tt * (1 - exp ((-t1) / ta))) _ t1 :=
    (((hasDerivAt_id' _).fun_neg.div_const ta).exp.const_sub 1).const_mul (ta / tt)
  rw [hder.deriv]
  field_simp
  ring

/-- For u > 0, the quantity 1 − u·g(u), the fraction by which the dissipated work falls short of the slow-ramp value Kε²/u, equals (1 − exp(−u))/u. -/
theorem relative_shortfall_from_slow_ramp_dissipation (u : ℝ) (hu : 0 < u) :
    1 - u * (u - 1 + exp (-u)) / u ^ 2 = (1 - exp (-u)) / u := by
  field_simp
  ring

/-- The negated exponents of the canonical density of ya and of the Gaussian transition density to yb, with mean a·ya and variance 1 − a², add up to (ya² − 2a·ya·yb + yb²)/(2(1 − a²)). This expression is symmetric in ya and yb. -/
theorem lag_transition_exponent_is_symmetric (ya yb a : ℝ) (ha : 0 < a) (hne : 2 * (1 - a ^ 2) ≠ 0) :
    ya ^ 2 / 2 + (yb - a * ya) ^ 2 / (2 * (1 - a ^ 2)) = (ya ^ 2 - 2 * a * ya * yb + yb ^ 2) / (2 * (1 - a ^ 2)) := by
  grind

end GaussianWorkAndFreeEnergyEstimates
